import Mathlib

/-!
# Ambipolar diffusion of two charge carriers: Wagner's relations and the ambipolar diffusivity

Carriers 1 and 2, with charge numbers z>0 and −1, diffuse along x at uniform temperature, in local equilibrium, with linear response and no cross coefficients. Fa is Faraday's constant, RT gas constant times temperature, ep permittivity, Ef electric field, Jc conduction current density; j1, j2 are molar fluxes, s1, s2 partial conductivities, m1, m2 chemical potential gradients ∂ₓμ₁, ∂ₓμ₂.

In an oxide the carriers are oxygen vacancies (z=2) and electrons; gO=∂ₓμ(O₂), and equilibrium gives m1=−gO/2−2·m2. X0 is the initial scale thickness, kp the parabolic rate constant, tt time.

Ideal dilute carriers have constant diffusivities D1, D2, conductivities sg1, sg2 and, under neutrality, concentrations cc, z·cc; cp=∂ₓcc. Damb is the ambipolar diffusivity, t1 carrier 1's transport number, and w1, w2 are the carriers' shares in the inverse squared Debye length; Dsig=w1·D1+w2·D2, th=(D1−D2)/(z·D1+D2), bb=z·th².
-/

open Real

namespace AmbipolarDiffusionOfTwoChargeCarriers

/-- If the field is the ohmic term Jc/(s1 + s2) plus the stated diffusion field, the two fluxes carry the conduction current density Fa·(z·j1 − j2) = Jc. -/
theorem ohmic_plus_diffusion_field_gives_conduction_current (z s1 s2 Fa m1 m2 Jc Ef j1 j2 : ℝ) (hz : 0 < z) (hs1 : 0 < s1) (hs2 : 0 < s2)
    (hFa : 0 < Fa)
    (eEf : Ef = Jc / (s1 + s2) + s1 / (s1 + s2) * m1 / (z * Fa) - s2 / (s1 + s2) * m2 / Fa)
    (ej1 : j1 = (-s1) / (z * Fa) ^ 2 * (m1 - z * Fa * Ef))
    (ej2 : j2 = (-s2) / Fa ^ 2 * (m2 + Fa * Ef)) :
    Fa * (z * j1 - j2) = Jc := by
  subst ej2 ej1 eEf
  field_simp
  ring

/-- With the field eliminated, the flux of carrier 1 is an ambipolar term, −s1·s2/(s1 + s2) times (m1 + z·m2)/(z·Fa)², plus its transport number times Jc/(z·Fa). -/
theorem carrier_flux_with_field_eliminated (z s1 s2 Fa m1 m2 Jc Ef j1 : ℝ) (hz : 0 < z) (hs1 : 0 < s1) (hs2 : 0 < s2) (hFa : 0 < Fa)
    (eEf : Ef = Jc / (s1 + s2) + s1 / (s1 + s2) * m1 / (z * Fa) - s2 / (s1 + s2) * m2 / Fa)
    (ej1 : j1 = (-s1) / (z * Fa) ^ 2 * (m1 - z * Fa * Ef)) :
    j1 = (-s1) * s2 / (s1 + s2) * (m1 + z * m2) / (z * Fa) ^ 2 + s1 / (s1 + s2) * Jc / (z * Fa) := by
  subst ej1 eEf
  field_simp
  ring

/-- With the field eliminated, the electrochemical potential gradient of carrier 2 is the transport number of carrier 1 times (m1 + z·m2)/z, plus the ohmic term Fa·Jc/(s1 + s2). -/
theorem electrochemical_gradient_with_field_eliminated (z s1 s2 Fa m1 m2 Jc Ef : ℝ) (hz : 0 < z) (hs1 : 0 < s1) (hs2 : 0 < s2) (hFa : 0 < Fa)
    (eEf : Ef = Jc / (s1 + s2) + s1 / (s1 + s2) * m1 / (z * Fa) - s2 / (s1 + s2) * m2 / Fa) :
    m2 + Fa * Ef = s1 / (s1 + s2) * (m1 + z * m2) / z + Fa * Jc / (s1 + s2) := by
  subst eEf
  field_simp
  ring

/-- In an oxide at zero conduction current, the O₂ flux, which is minus half the vacancy flux, equals Wagner's expression −s1·s2/(s1 + s2) · gO/(16·Fa²). -/
theorem wagner_oxygen_flux_at_zero_current (s1 s2 Fa m2 gO : ℝ) (hs1 : 0 < s1) (hs2 : 0 < s2) (hFa : 0 < Fa) :
    (-((-s1) / (2 * Fa) ^ 2 * ((-gO) / 2 - 2 * m2 - 2 * Fa * (0 / (s1 + s2) + s1 / (s1 + s2) * ((-gO) / 2 - 2 * m2) / (2 * Fa) - s2 / (s1 + s2) * m2 / Fa)))) / 2 = (-s1) * s2 / (s1 + s2) * gO / (16 * Fa ^ 2) := by
  field_simp
  ring

/-- In an oxide at zero conduction current, the electrochemical potential gradient of the electrons divided by −Fa equals the ionic transport number times gO/(4·Fa). This is the integrand over x of Wagner's open-circuit voltage. -/
theorem wagner_voltage_gradient_at_zero_current (s1 s2 Fa m2 gO : ℝ) (hs1 : 0 < s1) (hs2 : 0 < s2) (hFa : 0 < Fa) :
    (-(m2 + Fa * (0 / (s1 + s2) + s1 / (s1 + s2) * ((-gO) / 2 - 2 * m2) / (2 * Fa) - s2 / (s1 + s2) * m2 / Fa))) / Fa = s1 / (s1 + s2) * gO / (4 * Fa) := by
  field_simp
  ring

/-- For positive X0, kp and tt, the scale thickness X = √(X0² + 2·kp·tt) has the time derivative kp/X. -/
theorem parabolic_scale_growth_rate (X0 kp tt : ℝ) (hX0 : 0 < X0) (hkp : 0 < kp) (htt : 0 < tt) :
    deriv (fun tt ↦ √(X0 ^ 2 + 2 * kp * tt)) tt = kp / √(X0 ^ 2 + 2 * kp * tt) := by
  have hder : HasDerivAt (fun tt ↦ √(X0 ^ 2 + 2 * kp * tt)) _ tt :=
    (((hasDerivAt_id' _).const_mul (2 * kp)).const_add (X0 ^ 2)).sqrt (by positivity)
  rw [hder.deriv]
  ring

/-- For ideal dilute carriers in a neutral sample at zero conduction current, the flux of carrier 1 is −Damb·cp, with Damb = (1 + z)·D1·D2/(z·D1 + D2). -/
theorem zero_current_flux_obeys_fick_law (z D1 D2 Fa RT cc cp Damb sg1 sg2 : ℝ) (hz : 0 < z) (hD1 : 0 < D1) (hD2 : 0 < D2)
    (hFa : 0 < Fa) (hRT : 0 < RT) (hcc : 0 < cc)
    (eDamb : Damb = (1 + z) * D1 * D2 / (z * D1 + D2))
    (esg1 : sg1 = z ^ 2 * Fa ^ 2 * D1 * cc / RT) (esg2 : sg2 = z * Fa ^ 2 * D2 * cc / RT) :
    (-sg1) / (z * Fa) ^ 2 * (RT * cp / cc - z * Fa * (0 / (sg1 + sg2) + sg1 / (sg1 + sg2) * (RT * cp / cc) / (z * Fa) - sg2 / (sg1 + sg2) * (RT * cp / cc) / Fa)) = (-Damb) * cp := by
  subst esg2 esg1 eDamb
  field_simp
  ring

/-- For ideal dilute carriers in a neutral sample at zero conduction current, the electric field is (RT/Fa)·th·cp/cc. -/
theorem zero_current_diffusion_field (z D1 D2 Fa RT cc cp sg1 sg2 th : ℝ) (hz : 0 < z) (hD1 : 0 < D1) (hD2 : 0 < D2)
    (hFa : 0 < Fa) (hRT : 0 < RT) (hcc : 0 < cc) (esg1 : sg1 = z ^ 2 * Fa ^ 2 * D1 * cc / RT)
    (esg2 : sg2 = z * Fa ^ 2 * D2 * cc / RT) (eth : th = (D1 - D2) / (z * D1 + D2)) :
    0 / (sg1 + sg2) + sg1 / (sg1 + sg2) * (RT * cp / cc) / (z * Fa) - sg2 / (sg1 + sg2) * (RT * cp / cc) / Fa = RT / Fa * th * cp / cc := by
  subst eth esg2 esg1
  field_simp
  ring

/-- For ideal dilute carriers in a neutral state, the dielectric relaxation rate (sg1 + sg2)/ep equals Dsig times the inverse squared Debye length z·(1 + z)·Fa²·cc/(ep·RT). -/
theorem dielectric_relaxation_rate_from_debye_length (z D1 D2 Fa RT cc ep w1 w2 Dsig sg1 sg2 : ℝ) (hz : 0 < z) (hD1 : 0 < D1) (hD2 : 0 < D2)
    (hFa : 0 < Fa) (hRT : 0 < RT) (hcc : 0 < cc) (hep : 0 < ep) (ew1 : w1 = z / (1 + z))
    (ew2 : w2 = 1 / (1 + z)) (eDsig : Dsig = w1 * D1 + w2 * D2)
    (esg1 : sg1 = z ^ 2 * Fa ^ 2 * D1 * cc / RT) (esg2 : sg2 = z * Fa ^ 2 * D2 * cc / RT) :
    (sg1 + sg2) / ep = Dsig * z * (1 + z) * Fa ^ 2 * cc / (ep * RT) := by
  subst esg2 esg1 eDsig ew2 ew1
  field_simp

/-- For ideal dilute carriers in a neutral state, the share of carrier 1 in the conductivity equals w1·D1/Dsig. -/
theorem transport_number_from_weighted_diffusivities (z D1 D2 Fa RT cc sg1 sg2 w1 w2 Dsig t1 : ℝ) (hz : 0 < z) (hD1 : 0 < D1) (hD2 : 0 < D2)
    (hFa : 0 < Fa) (hRT : 0 < RT) (hcc : 0 < cc) (esg1 : sg1 = z ^ 2 * Fa ^ 2 * D1 * cc / RT)
    (esg2 : sg2 = z * Fa ^ 2 * D2 * cc / RT) (ew1 : w1 = z / (1 + z))
    (ew2 : w2 = 1 / (1 + z)) (eDsig : Dsig = w1 * D1 + w2 * D2) (et1 : t1 = w1 * D1 / Dsig) :
    sg1 / (sg1 + sg2) = t1 := by
  subst et1 eDsig ew2 ew1 esg2 esg1
  field_simp

/-- The ambipolar diffusivity is the harmonic mean of D1 and D2, with weight w2 = 1/(1 + z) on D1 and weight w1 = z/(1 + z) on D2. -/
theorem ambipolar_diffusivity_is_weighted_harmonic_mean (z D1 D2 Damb w1 w2 : ℝ) (hz : 0 < z) (hD1 : 0 < D1) (hD2 : 0 < D2)
    (eDamb : Damb = (1 + z) * D1 * D2 / (z * D1 + D2)) (ew1 : w1 = z / (1 + z))
    (ew2 : w2 = 1 / (1 + z)) :
    1 / Damb = w2 / D1 + w1 / D2 := by
  subst ew2 ew1 eDamb
  field_simp
  ring

/-- The product of the differences Damb − D1 and Damb − D2 between the ambipolar diffusivity and the two carrier diffusivities equals −bb·Damb·Dsig. -/
theorem product_of_ambipolar_diffusivity_differences (z D1 D2 Damb w1 w2 Dsig th bb : ℝ) (hz : 0 < z) (hD1 : 0 < D1) (hD2 : 0 < D2)
    (eDamb : Damb = (1 + z) * D1 * D2 / (z * D1 + D2)) (ew1 : w1 = z / (1 + z))
    (ew2 : w2 = 1 / (1 + z)) (eDsig : Dsig = w1 * D1 + w2 * D2)
    (eth : th = (D1 - D2) / (z * D1 + D2)) (ebb : bb = z * th ^ 2) :
    (Damb - D1) * (Damb - D2) = (-bb) * Damb * Dsig := by
  subst ebb eth eDsig ew2 ew1 eDamb
  field_simp
  ring

end AmbipolarDiffusionOfTwoChargeCarriers
